import Mathlib

/-!
# Residual fields and potential line-up in a periodic two-dielectric stack with unequal interface dipoles

Linear dielectric layers A and B (say SrTiO₃, SiO₂) alternate periodically, without free charge. Their thicknesses are la, lb, their relative permittivities ea, eb; e0 is the vacuum permittivity. Interface dipoles raise the potential from A to B by d1 at z=la and by d2 at z=la+lb. The potential is periodic, and zero at z=0 inside A. Periodicity and Gauss's law give the common displacement Ds and the fields EAs in A and EBs in B, along +z; their formulas are assumed here. Ews=(d1−d2)/(la+lb) results from wrongly assuming equal fields. In the energy expansion, xa, xb are arbitrary fields in A, B, and v is a voltage moved from B to A. In the line-up, xa, xb are shifts along +z from the centres of A, B. The length s is an offset from z=la.
-/

open Real

namespace ResidualFieldsAndPotentialLineUp

/-- The jump of the field from A to B, times e0, equals the polarisation of A minus that of B, which is the polarisation charge per area at the interface z = la. -/
theorem field_jump_eq_polarisation_charge (la lb ea eb e0 d1 d2 EAs EBs : ℝ) (hla : 0 < la) (hlb : 0 < lb) (hea : 0 < ea)
    (heb : 0 < eb) (he0 : 0 < e0) (eEAs : EAs = (d1 - d2) / (la + lb * ea / eb))
    (eEBs : EBs = (d1 - d2) / (lb + la * eb / ea)) :
    e0 * (EBs - EAs) = e0 * (ea - 1) * EAs - e0 * (eb - 1) * EBs := by
  subst eEBs eEAs
  field_simp
  ring

/-- The voltage drops EAs·la and EBs·lb across the layers are in the proportion of la/ea to lb/eb, written in cross-multiplied form. -/
theorem voltage_drops_proportional_to_thickness_over_permittivity (la lb ea eb d1 d2 EAs EBs : ℝ) (hla : 0 < la) (hlb : 0 < lb) (hea : 0 < ea)
    (heb : 0 < eb) (eEAs : EAs = (d1 - d2) / (la + lb * ea / eb))
    (eEBs : EBs = (d1 - d2) / (lb + la * eb / ea)) :
    EAs * la * (lb / eb) = EBs * lb * (la / ea) := by
  subst eEBs eEAs
  field_simp
  ring

/-- Starting from fields xa in A and xb in B, moving a voltage v from B to A changes the energy per area stored in the layers by e0(ea·xa − eb·xb)v + e0(ea/la + eb/lb)v²/2. -/
theorem energy_expansion_in_transferred_voltage (la lb ea eb e0 v xa xb : ℝ) (hla : 0 < la) (hlb : 0 < lb) (hea : 0 < ea) (heb : 0 < eb)
    (he0 : 0 < e0) :
    e0 * (ea * (xa + v / la) ^ 2 * la + eb * (xb - v / lb) ^ 2 * lb) / 2 = e0 * (ea * xa ^ 2 * la + eb * xb ^ 2 * lb) / 2 + e0 * (ea * xa - eb * xb) * v + e0 * (ea / la + eb / lb) * v ^ 2 / 2 := by
  field_simp
  ring

/-- The linear potential of B read at a shift xb from its centre, minus that of A read at a shift xa from its centre, equals the mean step (d1 + d2)/2 plus EAs·xa − EBs·xb. -/
theorem lineup_eq_mean_step_plus_shift_terms (la lb ea eb d1 d2 xa xb EAs EBs : ℝ) (hla : 0 < la) (hlb : 0 < lb) (hea : 0 < ea)
    (heb : 0 < eb) (eEAs : EAs = (d1 - d2) / (la + lb * ea / eb))
    (eEBs : EBs = (d1 - d2) / (lb + la * eb / ea)) :
    (-((d1 - d2) / (la + lb * ea / eb))) * la + d1 - (d1 - d2) / (lb + la * eb / ea) * (la + lb / 2 + xb - la) - (-((d1 - d2) / (la + lb * ea / eb))) * (la / 2 + xa) = (d1 + d2) / 2 + EAs * xa - EBs * xb := by
  subst eEBs eEAs
  field_simp
  ring

/-- When the linear potentials of both layers are extended to the plane z = la + s, that of B exceeds that of A by d1 + (EAs − EBs)s. -/
theorem extrapolated_step_at_shifted_plane (la lb ea eb d1 d2 s EAs EBs : ℝ) (hla : 0 < la) (hlb : 0 < lb) (hea : 0 < ea)
    (heb : 0 < eb) (eEAs : EAs = (d1 - d2) / (la + lb * ea / eb))
    (eEBs : EBs = (d1 - d2) / (lb + la * eb / ea)) :
    (-((d1 - d2) / (la + lb * ea / eb))) * la + d1 - (d1 - d2) / (lb + la * eb / ea) * (la + s - la) - (-((d1 - d2) / (la + lb * ea / eb))) * (la + s) = d1 + (EAs - EBs) * s := by
  subst eEBs eEAs
  ring

/-- With the fields EAs and EBs, the energy per area stored in the two layers is e0(d1 − d2)²/(2(la/ea + lb/eb)). -/
theorem stored_energy_closed_form (la lb ea eb e0 d1 d2 EAs EBs : ℝ) (hla : 0 < la) (hlb : 0 < lb) (hea : 0 < ea)
    (heb : 0 < eb) (he0 : 0 < e0) (eEAs : EAs = (d1 - d2) / (la + lb * ea / eb))
    (eEBs : EBs = (d1 - d2) / (lb + la * eb / ea)) :
    e0 * (ea * EAs ^ 2 * la + eb * EBs ^ 2 * lb) / 2 = e0 * (d1 - d2) ^ 2 / (2 * (la / ea + lb / eb)) := by
  subst eEBs eEAs
  field_simp
  ring

/-- The ratio of the energy stored with equal fields to that stored with equal displacements, written with the common factor e0(d1 − d2)²/2 cancelled, equals 1 + f_A·f_B(κ − 1)²/κ. Here f_A = la/(la + lb), f_B = lb/(la + lb) and κ = ea/eb. -/
theorem uniform_field_energy_ratio (la lb ea eb : ℝ) (hla : 0 < la) (hlb : 0 < lb) (hea : 0 < ea) (heb : 0 < eb) :
    (ea * la + eb * lb) * (la / ea + lb / eb) / (la + lb) ^ 2 = 1 + la * lb / (la + lb) ^ 2 * (ea / eb - 1) ^ 2 / (ea / eb) := by
  field_simp
  ring

end ResidualFieldsAndPotentialLineUp
